import Mathlib

/-!
# Fermi-level pinning at a metal–semiconductor contact with a uniform gap-state density

A metal and a semiconductor in equilibrium are separated by a charge-free insulating layer of thickness ds and absolute permittivity ei. The semiconductor surface carries gap states of uniform density Ds per area and energy, neutral when the Fermi level lies P0 below the conduction band edge. PM is the metal's work function, ch the semiconductor's electron affinity (both energies), and qs the elementary charge. All are positive, and only PM depends on the metal. The Fermi level lies in the gap; thermal terms and the semiconductor's space charge are neglected.

With the electron barrier Φ (conduction band edge minus Fermi level), the gap states hold the charge per area Q = qs·Ds·(Φ − P0), and electrostatics gives Φ = PM − ch − qs·ds·Q/ei. The theorems start from the solution Φ = (PM − ch + λ·P0)/(1 + λ), where λ = qs²·Ds·ds/ei.
-/

open Real

namespace FermiLevelPinningAtAMetal

/-- With the gap-state charge Q evaluated at the barrier (PM − ch + λ·P0)/(1 + λ), the electrostatic expression PM − ch − qs·ds·Q/ei for the barrier equals S·(PM − ch) + (1 − S)·P0, where S = 1/(1 + λ). This is a weighted mean of the Schottky value PM − ch and the Bardeen value P0. -/
theorem barrier_eq_weighted_mean_of_schottky_and_bardeen_values (PM ch P0 Ds ds ei qs : ℝ) (hPM : 0 < PM) (hch : 0 < ch) (hP0 : 0 < P0) (hDs : 0 < Ds)
    (hds : 0 < ds) (hei : 0 < ei) (hqs : 0 < qs) :
    PM - ch - qs * ds / ei * qs * Ds * ((PM - ch + qs ^ 2 * Ds * ds / ei * P0) / (1 + qs ^ 2 * Ds * ds / ei) - P0) = (PM - ch) / (1 + qs ^ 2 * Ds * ds / ei) + (1 - 1 / (1 + qs ^ 2 * Ds * ds / ei)) * P0 := by
  field_simp
  ring

/-- The pinning factor, the derivative of the barrier (PM − ch + λ·P0)/(1 + λ) with respect to the work function PM, equals Ci/(Ci + Cs). Here Ci = ei/ds and Cs = qs²·Ds are the capacitances per area of the layer and of the gap states. -/
theorem pinning_factor_eq_capacitive_divider_ratio (PM ch P0 Ds ds ei qs : ℝ) (hPM : 0 < PM) (hch : 0 < ch) (hP0 : 0 < P0) (hDs : 0 < Ds)
    (hds : 0 < ds) (hei : 0 < ei) (hqs : 0 < qs) :
    deriv (fun PM ↦ (PM - ch + qs ^ 2 * Ds * ds / ei * P0) / (1 + qs ^ 2 * Ds * ds / ei)) PM = ei / ds / (ei / ds + qs ^ 2 * Ds) := by
  have hder : HasDerivAt (fun PM ↦ (PM - ch + qs ^ 2 * Ds * ds / ei * P0) / (1 + qs ^ 2 * Ds * ds / ei)) _ PM :=
    (((hasDerivAt_id' _).sub_const ch).add_const (qs ^ 2 * Ds * ds / ei * P0)).div_const (1 + qs ^ 2 * Ds * ds / ei)
  rw [hder.deriv]
  field_simp

end FermiLevelPinningAtAMetal
